import Mathlib

/-!
# Inhibitor loss and film capture on a non-growth surface

A non-growth surface consists of equal, independent sites that carry inhibitor, are empty or are covered by film. In each deposition cycle an inhibitor leaves its site with probability d, an empty site is then lost to film with probability q, and a surviving empty site is refilled with inhibitor by redosing with probability r.

Iw, Ew and Fw are the steady fractions of inhibited, empty and film-covered sites after redosing, and uw is the steady empty fraction between inhibitor loss and capture. These four belong to a faulty balance, in which redosing also turns film-covered sites back into inhibited ones with probability r.

Ts and Ds belong to the correct balance, in which film is never removed. They are the trace and determinant of the matrix that advances the inhibited and empty fractions by one cycle.
-/

open Real

namespace InhibitorLossAndFilmCaptureOn

/-- In the faulty balance, where redosing also refills film-covered sites, the steady fractions of inhibited, empty and film-covered sites add up to 1. -/
theorem faulty_balance_steady_fractions_sum_to_one (d q r Iw uw Ew Fw : ℝ) (hd : 0 < d) (hq : 0 < q) (hr : 0 < r)
    (hne : r + d * (1 - r) ≠ 0) (hne1 : 1 - (1 - q) * (1 - r) ≠ 0)
    (hne2 : (r + d * (1 - r)) * (1 - (1 - q) * (1 - r)) ≠ 0)
    (eIw : Iw = r / (r + d * (1 - r))) (euw : uw = d * Iw / (1 - (1 - q) * (1 - r)))
    (eEw : Ew = (1 - q) * (1 - r) * uw)
    (eFw : Fw = q * d * (1 - r) / ((r + d * (1 - r)) * (1 - (1 - q) * (1 - r)))) :
    Iw + Ew + Fw = 1 := by
  subst eFw eEw euw eIw
  grind

/-- For the cycle matrix of the correct balance, one minus the trace plus the determinant equals the capture probability q times the inhibitor loss probability d. -/
theorem one_sub_trace_add_det_eq_capture_mul_loss (d q r Ds Ts : ℝ) (hd : 0 < d) (hq : 0 < q) (hr : 0 < r)
    (eDs : Ds = (1 - d) * (1 - q) * (1 - r)) (eTs : Ts = 1 - d + (1 - q) * (1 - r + d * r)) :
    1 - Ts + Ds = q * d := by
  subst eTs eDs
  ring

end InhibitorLossAndFilmCaptureOn
